import Mathlib

/-!
# Composition change on random bonding in a modified chalcogenide glass

A chalcogenide host A, with r bonds per atom, contains a modifier B, with r′ bonds per atom. The atomic fraction of B in the liquid is x. Two atoms are drawn independently from the liquid and join by one bond. Each kind of pair is weighted by the probability of drawing it, the number of ways to choose one free valence on each atom, and the Boltzmann factor exp(−E_ij/kT), where E_ij is the energy assigned to a bond between species i and j, k the Boltzmann constant and T the absolute temperature. The symbol a stands for (r′/r) exp(−(E_AB − E_AA)/kT), and b for (r′/r)² exp(−(E_BB − E_AA)/kT).
-/

open Real

namespace CompositionChangeOnRandomBondingIn

/-- With B–B bonds excluded, the atomic fraction of B in the bonded pairs is a x/(1 − x + 2a x). Its difference from the liquid fraction x equals x[a(1 − 2x) − (1 − x)] divided by the same denominator. -/
theorem bonded_modifier_fraction_sub_liquid_fraction_without_bb_bonds (x a : ℝ) (hx : 0 < x) (ha : 0 < a) (hne : 1 - x + 2 * a * x ≠ 0) :
    a * x / (1 - x + 2 * a * x) - x = x * (a * (1 - 2 * x) - (1 - x)) / (1 - x + 2 * a * x) := by
  grind

/-- With B–B bonds allowed, the atomic fraction of B in the bonded pairs minus the liquid fraction x equals x(1 − x)[a(1 − 2x) + b x − (1 − x)] divided by (1 − x)² + 2a x(1 − x) + b x². -/
theorem bonded_modifier_fraction_sub_liquid_fraction_with_bb_bonds (x a b : ℝ) (hx : 0 < x) (ha : 0 < a) (hb : 0 < b)
    (hne : (1 - x) ^ 2 + 2 * a * x * (1 - x) + b * x ^ 2 ≠ 0) :
    (a * x * (1 - x) + b * x ^ 2) / ((1 - x) ^ 2 + 2 * a * x * (1 - x) + b * x ^ 2) - x = x * (1 - x) * (a * (1 - 2 * x) + b * x - (1 - x)) / ((1 - x) ^ 2 + 2 * a * x * (1 - x) + b * x ^ 2) := by
  grind

end CompositionChangeOnRandomBondingIn
